import Mathlib

/-!
# Linearised screening of a point charge by mobile electrons

A fixed point charge zz·q sits in a uniform linear dielectric of permittivity ep. Mobile electrons of charge −q are in equilibrium at thermal energy t (Boltzmann constant times temperature), and a uniform immobile background neutralises them far away. The electron density at a point depends only on the electric potential p there.

In the Fermi function ff, v is the level energy and w the chemical potential, both divided by the thermal energy. For nondegenerate electrons the density is a1·exp((m1 + q·p)/t), with chemical potential m1 and constant prefactor a1. When the charge density is linearised in p, the potential at distance r > 0 from the point charge is a constant times exp(−r/L)/r, with screening length L. For nondegenerate electrons of density d far from the charge, this length is the Debye length Ls = √(ep·t/(q²·d)).
-/

open Real

namespace LinearisedScreeningOfAPointCharge

/-- The derivative of the Fermi function with respect to the reduced chemical potential w is ff·(1 − ff). -/
theorem deriv_fermi_function_wrt_reduced_chemical_potential (v w ff : ℝ) (eff : ff = 1 / (1 + exp (v - w))) :
    deriv (fun w ↦ 1 / (1 + exp (v - w))) w = ff * (1 - ff) := by
  subst eff
  have hder : HasDerivAt (fun w ↦ 1 / (1 + exp (v - w))) _ w :=
    (hasDerivAt_const _ 1).fun_div (((hasDerivAt_id' _).const_sub v).exp.const_add 1) (by positivity)
  rw [hder.deriv]
  field_simp
  ring

/-- For the potential exp(−r/L)/r, the outward radial field, which is minus the derivative with respect to r, equals (1 + r/L)·exp(−r/L)/r². -/
theorem radial_field_of_screened_potential (r L : ℝ) (hr : 0 < r) (hL : 0 < L) :
    -deriv (fun r ↦ exp ((-r) / L) / r) r = (1 + r / L) * exp ((-r) / L) / r ^ 2 := by
  have hder : HasDerivAt (fun r ↦ exp ((-r) / L) / r) _ r :=
    ((hasDerivAt_id' _).fun_neg.div_const L).exp.fun_div (hasDerivAt_id' _) (by positivity)
  rw [hder.deriv]
  ring

/-- For nondegenerate electrons on a neutralising background, the derivative of the net charge density with respect to the potential p, taken at p = 0, is −q² times the electron density at p = 0, divided by t. -/
theorem deriv_boltzmann_charge_density_at_zero_potential (q t a1 m1 : ℝ) (hq : 0 < q) (ht : 0 < t) (ha1 : 0 < a1) (hm1 : 0 < m1) :
    deriv (fun p ↦ (-q) * (a1 * exp ((m1 + q * p) / t) - a1 * exp (m1 / t))) 0 = (-q ^ 2) * a1 * exp (m1 / t) / t := by
  have hder : HasDerivAt (fun p ↦ (-q) * (a1 * exp ((m1 + q * p) / t) - a1 * exp (m1 / t))) _ 0 :=
    ((((((hasDerivAt_id' _).const_mul q).const_add m1).div_const t).exp.const_mul a1).sub_const (a1 * exp (m1 / t))).const_mul (-q)
  rw [hder.deriv]
  ring

/-- The magnitude of an electron's unscreened Coulomb energy at one Debye length from the point charge, divided by the thermal energy, equals zz/(4π·d·Ls³). -/
theorem coulomb_to_thermal_energy_ratio_at_debye_length (q t ep d zz Ls : ℝ) (hq : 0 < q) (ht : 0 < t) (hep : 0 < ep) (hd : 0 < d) (hzz : 0 < zz)
    (eLs : Ls = √(ep * t / (q ^ 2 * d))) :
    zz * q ^ 2 / (4 * π * ep * Ls * t) = zz / (4 * π * d * Ls ^ 3) := by
  subst eLs
  grind

end LinearisedScreeningOfAPointCharge
